import Mathlib

/-!
# Multi-tanh doublet: the current sum of a pair and the fifth-order coefficient

A multi-tanh doublet consists of two parallel bipolar differential pairs with opposite emitter area ratios A and 1/A. Each transistor follows the exponential law and draws base current i_C/β + tau·di_C/dt, with collector current i_C, current gain β and transit time tau. An ideal source feeds each pair the constant tail current Its.

With tt the time, als = β/(β + 1) and ssum the sum of one pair's collector currents, Kirchhoff's current law at the emitter node reads ssum/als + tau·d(ssum)/d(tt) = Its. Ks is the amplitude of the transient in ssum at time zero.

In the steady state the doublet's output difference current is 2·als·Its·sinh u/(cosh u + cs), where u is the differential input voltage divided by the thermal voltage and cs = (A + 1/A)/2. The coefficient of u⁵ in the expansion of sinh u/(cosh u + cs) about u = 0 is b5.
-/

open Real

namespace MultiTanhDoubletTheCurrentSum

/-- For positive tt, tau, als, Ks and Its, the collector current sum ssum = als·Its + Ks·exp(−tt/(als·tau)) satisfies the emitter node equation ssum/als + tau·d(ssum)/d(tt) = Its. -/
theorem current_sum_with_transient_satisfies_emitter_node_equation (tt tau als Ks Its ssum : ℝ) (htt : 0 < tt) (htau : 0 < tau) (hals : 0 < als)
    (hKs : 0 < Ks) (hIts : 0 < Its)
    (essum : ssum = als * Its + Ks * exp ((-tt) / (als * tau))) :
    ssum / als + tau * deriv (fun tt ↦ als * Its + Ks * exp ((-tt) / (als * tau))) tt = Its := by
  subst essum
  have hder : HasDerivAt (fun tt ↦ als * Its + Ks * exp ((-tt) / (als * tau))) _ tt :=
    (((hasDerivAt_id' _).fun_neg.div_const (als * tau)).exp.const_mul Ks).const_add (als * Its)
  rw [hder.deriv]
  field_simp
  ring

/-- For positive cs, the expression (D² − 15D + 30)/(120D³) with D = 1 + cs equals the fifth-order coefficient written as b5 = (cs² − 13·cs + 16)/(120(1 + cs)³). -/
theorem two_forms_of_fifth_order_coefficient_agree (cs b5 : ℝ) (hcs : 0 < cs) (eb5 : b5 = (cs ^ 2 - 13 * cs + 16) / (120 * (1 + cs) ^ 3)) :
    ((1 + cs) ^ 2 - 15 * (1 + cs) + 30) / (120 * (1 + cs) ^ 3) = b5 := by
  subst eb5
  ring

end MultiTanhDoubletTheCurrentSum
